import Mathlib

/-!
# Threshold temperature of carbothermal reduction and CO pressure

Carbon reduces a metal oxide by MOₙ + n C ⇌ M + n CO. The solids are pure and separate, their chemical potentials do not depend on pressure, and the gas is ideal. At the threshold temperature the reaction Gibbs energy is zero.

n is the number of CO molecules per formula unit of oxide, r the gas constant, and ell = ln(p_CO/p°), with the CO partial pressure p_CO and the standard pressure p°. dH and dS are the standard reaction enthalpy and entropy, either constant or, where the heat capacity enters, their values at the reference temperature Ts. Tf is the threshold temperature at ell, T the temperature, cp the constant standard heat capacity of products minus reactants, and Hc the standard reaction enthalpy at T.

For reduction in two steps through a lower oxide, Ha and Hb are the reaction enthalpies of the steps, Sa and Sb their reaction entropies at the actual CO pressure.
-/

open Real

namespace ThresholdTemperatureOfCarbothermalReductionAnd

/-- With constant reaction enthalpy and entropy, the derivative of the reciprocal threshold temperature with respect to the logarithm of the CO pressure ratio is −n r/dH. -/
theorem deriv_reciprocal_threshold_temperature (n r dH dS ell : ℝ) (hn : 0 < n) (hr : 0 < r) (hdH : 0 < dH) (hdS : 0 < dS)
    (hne : dH / (dS - n * r * ell) ≠ 0) (hne1 : dS - n * r * ell ≠ 0) :
    deriv (fun ell ↦ 1 / (dH / (dS - n * r * ell))) ell = (-n) * r / dH := by
  have hder : HasDerivAt (fun ell ↦ 1 / (dH / (dS - n * r * ell))) _ ell :=
    (hasDerivAt_const _ 1).fun_div ((hasDerivAt_const _ dH).fun_div (((hasDerivAt_id' _).const_mul (n * r)).const_sub dS) hne1) hne
  rw [hder.deriv]
  field_simp
  ring

/-- With constant reaction enthalpy and entropy, the derivative of the threshold temperature with respect to the logarithm of the CO pressure ratio is n r Tf²/dH. -/
theorem deriv_threshold_temperature (n r dH dS ell Tf : ℝ) (hn : 0 < n) (hr : 0 < r) (hdH : 0 < dH) (hdS : 0 < dS)
    (hne : dS - n * r * ell ≠ 0) (eTf : Tf = dH / (dS - n * r * ell)) :
    deriv (fun ell ↦ dH / (dS - n * r * ell)) ell = n * r * Tf ^ 2 / dH := by
  subst eTf
  have hder : HasDerivAt (fun ell ↦ dH / (dS - n * r * ell)) _ ell :=
    (hasDerivAt_const _ dH).fun_div (((hasDerivAt_id' _).const_mul (n * r)).const_sub dS) hne
  rw [hder.deriv]
  field_simp
  ring

/-- With a constant positive heat capacity difference, the logarithm of the equilibrium CO pressure ratio has the temperature derivative Hc/(n r T²), where Hc is the reaction enthalpy at that same temperature. -/
theorem deriv_log_equilibrium_pressure_with_heat_capacity (n r dH dS T Ts cp Hc : ℝ) (hn : 0 < n) (hr : 0 < r) (hdH : 0 < dH) (hdS : 0 < dS)
    (hT : 0 < T) (hTs : 0 < Ts) (hcp : 0 < cp) (eHc : Hc = dH + cp * (T - Ts)) :
    deriv (fun T ↦ (dS + cp * log (T / Ts) - (dH + cp * (T - Ts)) / T) / (n * r)) T = Hc / (n * r * T ^ 2) := by
  subst eHc
  have hder : HasDerivAt (fun T ↦ (dS + cp * log (T / Ts) - (dH + cp * (T - Ts)) / T) / (n * r)) _ T :=
    ((((((hasDerivAt_id' _).div_const Ts).log (by positivity)).const_mul cp).const_add dS).fun_sub (((((hasDerivAt_id' _).sub_const Ts).const_mul cp).const_add dH).fun_div (hasDerivAt_id' _) (by positivity))).div_const (n * r)
  rw [hder.deriv]
  field_simp
  ring

/-- The threshold temperature of the direct reduction, (Ha + Hb)/(Sa + Sb), is the mean of the two step thresholds Ha/Sa and Hb/Sb, weighted by the reaction entropies of the steps. -/
theorem direct_threshold_eq_weighted_mean_of_steps (Ha Hb Sa Sb : ℝ) (hHa : 0 < Ha) (hHb : 0 < Hb) (hSa : 0 < Sa) (hSb : 0 < Sb) :
    (Ha + Hb) / (Sa + Sb) = (Sa * (Ha / Sa) + Sb * (Hb / Sb)) / (Sa + Sb) := by
  field_simp

end ThresholdTemperatureOfCarbothermalReductionAnd
